# Löwdin folding preserves unitary symmetries that do not mix kept and eliminated orbitals

A tight-binding model of a crystal often contains more orbitals than the bands of interest need. One keeps a few of them, say the $s$ orbitals, and absorbs the influence of the rest into an effective Hamiltonian. The full Bloch Hamiltonian has the symmetries of the crystal: inversion, for example, relates $H(-k)$ to $H(k)$. Does the smaller Hamiltonian still have them?

Split the orbitals into kept and eliminated ones and write

$$H=\begin{pmatrix}A&B\\ C&D\end{pmatrix},\qquad C=B^*\ \text{for Hermitian } H,$$

where the star denotes the adjoint. In the eigenvalue equation at energy $E$, the lower row reads $B^*x+(D-E)y=0$. If $D-E$ is invertible with inverse $R$, then $y=-RB^*x$, and the upper row becomes $Fx=Ex$ with

$$F=A-BRB^*.$$

This elimination motivates $F$; the theorems below concern its symmetry and its position relative to $A$ at a fixed real $E$, and they include no statement relating the spectra of $H$ and $F$.

Let $g$ map each $k$ to a point $gk$, and suppose that $H(gk)=(U\oplus W)H(k)(U\oplus W)^*$, where the unitaries $U$ and $W$ act on the kept and eliminated orbitals and may depend on $k$. Suppose also that $D(k)-E$ is positive definite: $E$ lies below every level of the eliminated orbitals taken on their own. Then $F(gk)=UF(k)U^*$, the two folded matrices have the same characteristic polynomial, and $A(k)-F(k)$ is positive semidefinite.

## Covariance and lowering by hand

Write primes for quantities at $gk$. Multiplying out the blocks gives

$$A'=UAU^*,\quad B'=UBW^*,\quad C'=WCU^*,\quad D'=WDW^*.$$

Since $WW^*=1$, we have $D'-E=W(D-E)W^*$. Now

$$W(D-E)W^*\,WRW^*=W(D-E)RW^*=WW^*=1,$$

so uniqueness of the inverse gives $R'=WRW^*$. Hence

$$B'R'C'=UB\,(W^*W)\,R\,(W^*W)\,CU^*=UBRCU^*,$$

and subtracting this from $A'$ yields $F'=UFU^*$. As $U$ is unitary, $F'$ and $F$ are similar and share their characteristic polynomial. If the symmetry leaves $H$ itself unchanged, then $F=UFU^*$, and multiplying by $U$ from the right gives $FU=UF$.

An antiunitary symmetry such as time reversal brings in the complex conjugate: $H'=(U\oplus W)\bar H(U\oplus W)^*$. Because $E$ is real, conjugating $(D-E)R=1$ gives $(\bar D-E)\bar R=1$. Folding $\bar H$ therefore gives $\bar F$, and the previous argument yields $F'=U\bar FU^*$.

For the lowering, $A-F=BRB^*$. The matrix $R$ is positive definite: for $v\neq0$ put $w=Rv\neq0$, so that $v=(D-E)w$ and $v^*Rv=w^*(D-E)w>0$. Thus

$$x^*(A-F)x=(B^*x)^*R(B^*x)\ge0,$$

with equality exactly when $B^*x=0$. A kept state is lowered in expectation value unless it is decoupled from the eliminated orbitals.

## Blocks, resolvent and folded matrix

The finite types `m` and `n` label the kept and eliminated orbitals, and a Hamiltonian is a complex matrix indexed by `m ⊕ n`. The orbitals are taken as orthonormal, since $E$ multiplies the identity and not an overlap matrix.

In Lean 4 with Mathlib:

```lean
import Mathlib

open Matrix
open scoped ComplexOrder

namespace LowdinFoldingSymmetry

noncomputable section

variable {m n : Type*} [Fintype m] [Fintype n] [DecidableEq n]
```

The resolvent is specified by its equation. For finite square matrices a right inverse is also a left inverse, so the condition determines `R`.

```lean
/-- `R` is the resolvent of the eliminated block `D` of `H` at energy `E`:
`(D - E) R = 1`. -/
def IsResolvent (H : Matrix (m ⊕ n) (m ⊕ n) ℂ) (E : ℝ) (R : Matrix n n ℂ) : Prop :=
  (H.toBlocks₂₂ - (E : ℂ) • (1 : Matrix n n ℂ)) * R = 1
```

The blocks $A,B,C,D$ are `toBlocks₁₁`, `toBlocks₁₂`, `toBlocks₂₁` and `toBlocks₂₂`. The definition uses $C$, so it also makes sense for a non-Hermitian matrix.

```lean
/-- The folded Hamiltonian `F = A - B R C` of `H = [[A, B], [C, D]]`, where `R` stands for
the resolvent of `D`. -/
def folded (H : Matrix (m ⊕ n) (m ⊕ n) ℂ) (R : Matrix n n ℂ) : Matrix m m ℂ :=
  H.toBlocks₁₁ - H.toBlocks₁₂ * R * H.toBlocks₂₁
```

The zero off-diagonal blocks of the symmetry operation say that no kept orbital is turned into an eliminated one.

```lean
/-- The block-diagonal operation `U ⊕ W`, which does not mix kept and eliminated orbitals. -/
def blockSym (U : Matrix m m ℂ) (W : Matrix n n ℂ) : Matrix (m ⊕ n) (m ⊕ n) ℂ :=
  fromBlocks U 0 0 W
```

## The eliminated unitary cancels

The block formulas for $A',B',C',D'$ come from writing `H` as `fromBlocks A B C D` and multiplying out. The symbol `ᴴ` is the adjoint.

```lean
omit [DecidableEq n] in
/-- Conjugation by `U ⊕ W` acts on each block of the Hamiltonian separately. -/
theorem conj_blocks (H : Matrix (m ⊕ n) (m ⊕ n) ℂ) (U : Matrix m m ℂ) (W : Matrix n n ℂ) :
    blockSym U W * H * (blockSym U W)ᴴ =
      fromBlocks (U * H.toBlocks₁₁ * Uᴴ) (U * H.toBlocks₁₂ * Wᴴ)
        (W * H.toBlocks₂₁ * Uᴴ) (W * H.toBlocks₂₂ * Wᴴ) := by
  obtain ⟨A, B, C, D, rfl⟩ : ∃ A B C D, H = fromBlocks A B C D :=
    ⟨_, _, _, _, (fromBlocks_toBlocks H).symm⟩
  simp [blockSym, fromBlocks_conjTranspose, fromBlocks_multiply]
```

In the next proof, `e` is the identity $D'-E=W(D-E)W^*$, and `key` shows that $WRW^*$ is a right inverse of it. The last line identifies this matrix with `R'` by uniqueness.

```lean
/-- If `W` is unitary, the resolvent of the transformed Hamiltonian is `W R W*`. -/
theorem resolvent_covariant {H H' : Matrix (m ⊕ n) (m ⊕ n) ℂ} {E : ℝ} {R R' : Matrix n n ℂ}
    {U : Matrix m m ℂ} {W : Matrix n n ℂ} (hW : W ∈ unitaryGroup n ℂ)
    (hR : IsResolvent H E R) (hR' : IsResolvent H' E R')
    (h : H' = blockSym U W * H * (blockSym U W)ᴴ) : R' = W * R * Wᴴ := by
  have h1 : Wᴴ * W = 1 := mem_unitaryGroup_iff'.mp hW
  have h2 : W * Wᴴ = 1 := mem_unitaryGroup_iff.mp hW
  unfold IsResolvent at hR hR'
  rw [h, conj_blocks, toBlocks_fromBlocks₂₂] at hR'
  -- the shift by `E` is invariant under `W`
  have e : W * H.toBlocks₂₂ * Wᴴ - (E : ℂ) • (1 : Matrix n n ℂ) =
      W * (H.toBlocks₂₂ - (E : ℂ) • (1 : Matrix n n ℂ)) * Wᴴ := by
    rw [Matrix.mul_sub, Matrix.sub_mul, Matrix.mul_smul, Matrix.mul_one, Matrix.smul_mul, h2]
  rw [e] at hR'
  have key : W * (H.toBlocks₂₂ - (E : ℂ) • (1 : Matrix n n ℂ)) * Wᴴ * (W * R * Wᴴ) = 1 := by
    calc _ = W * ((H.toBlocks₂₂ - (E : ℂ) • (1 : Matrix n n ℂ)) * (Wᴴ * W) * R) * Wᴴ := by
          simp only [Matrix.mul_assoc]
      _ = 1 := by rw [h1, Matrix.mul_one, hR, Matrix.mul_one, h2]
  exact left_inv_eq_right_inv (mul_eq_one_comm.mp hR') key
```

Covariance follows by substituting $R'$. The equation `e` is the cancellation of the two factors $W^*W$. Neither Hermiticity nor positivity is assumed here, and even `U` may be an arbitrary matrix; what enters is the unitarity of `W` and the existence of both resolvents.

```lean
/-- Folding respects symmetry: if `H' = (U ⊕ W) H (U ⊕ W)*` with `W` unitary, and both
resolvents exist at `E`, then `F' = U F U*`. -/
theorem folded_covariant {H H' : Matrix (m ⊕ n) (m ⊕ n) ℂ} {E : ℝ} {R R' : Matrix n n ℂ}
    {U : Matrix m m ℂ} {W : Matrix n n ℂ} (hW : W ∈ unitaryGroup n ℂ)
    (hR : IsResolvent H E R) (hR' : IsResolvent H' E R')
    (h : H' = blockSym U W * H * (blockSym U W)ᴴ) :
    folded H' R' = U * folded H R * Uᴴ := by
  have h1 : Wᴴ * W = 1 := mem_unitaryGroup_iff'.mp hW
  -- the eliminated orbitals' unitary cancels on both sides of the resolvent
  have e : U * H.toBlocks₁₂ * Wᴴ * (W * R * Wᴴ) * (W * H.toBlocks₂₁ * Uᴴ) =
      U * (H.toBlocks₁₂ * R * H.toBlocks₂₁) * Uᴴ := by
    calc _ = U * H.toBlocks₁₂ * (Wᴴ * W) * R * (Wᴴ * W) * H.toBlocks₂₁ * Uᴴ := by
          simp only [Matrix.mul_assoc]
      _ = _ := by
          rw [h1]
          simp only [Matrix.mul_one, Matrix.mul_assoc]
  rw [resolvent_covariant hW hR hR' h, h, folded, conj_blocks]
  simp only [toBlocks_fromBlocks₁₁, toBlocks_fromBlocks₁₂, toBlocks_fromBlocks₂₁]
  rw [e, folded, Matrix.mul_sub, Matrix.sub_mul]
```

## Commuting and antiunitary symmetries

For a symmetry that fixes the Hamiltonian, the two matrices in the covariance theorem are the same `H`. Unitarity of `U` then turns conjugation into commutation, so the kept states can still be classified by the eigenvalues of $U$.

```lean
/-- If a unitary `U ⊕ W` leaves `H` unchanged and the resolvent exists at `E`, then the folded
Hamiltonian commutes with `U`. -/
theorem folded_commute [DecidableEq m] {H : Matrix (m ⊕ n) (m ⊕ n) ℂ} {E : ℝ} {R : Matrix n n ℂ}
    {U : Matrix m m ℂ} {W : Matrix n n ℂ} (hU : U ∈ unitaryGroup m ℂ)
    (hW : W ∈ unitaryGroup n ℂ) (hR : IsResolvent H E R)
    (h : H = blockSym U W * H * (blockSym U W)ᴴ) :
    folded H R * U = U * folded H R := by
  have h1 : Uᴴ * U = 1 := mem_unitaryGroup_iff'.mp hU
  calc folded H R * U = U * folded H R * Uᴴ * U :=
        congrArg (· * U) (folded_covariant hW hR hR h)
    _ = U * folded H R := by rw [Matrix.mul_assoc, h1, Matrix.mul_one]
```

Entrywise complex conjugation is `map (starRingEnd ℂ)`. The step `hRc` conjugates the resolvent equation, `hF` shows that folding commutes with conjugation, and the unitary result finishes the proof.

```lean
/-- Antiunitary symmetry: if `H'` is the complex conjugate of `H` transformed by `U ⊕ W`, with
`W` unitary and both resolvents existing at the real energy `E`, then `F'` is the complex
conjugate of `F` transformed by `U`. -/
theorem folded_antiunitary {H H' : Matrix (m ⊕ n) (m ⊕ n) ℂ} {E : ℝ} {R R' : Matrix n n ℂ}
    {U : Matrix m m ℂ} {W : Matrix n n ℂ} (hW : W ∈ unitaryGroup n ℂ)
    (hR : IsResolvent H E R) (hR' : IsResolvent H' E R')
    (h : H' = blockSym U W * H.map (starRingEnd ℂ) * (blockSym U W)ᴴ) :
    folded H' R' = U * (folded H R).map (starRingEnd ℂ) * Uᴴ := by
  -- conjugation preserves the resolvent equation because `E` is real
  have hRc : IsResolvent (H.map (starRingEnd ℂ)) E (R.map (starRingEnd ℂ)) := by
    have e : (H.map (starRingEnd ℂ)).toBlocks₂₂ - (E : ℂ) • (1 : Matrix n n ℂ) =
        (H.toBlocks₂₂ - (E : ℂ) • (1 : Matrix n n ℂ)).map (starRingEnd ℂ) := by
      ext i j
      by_cases hij : i = j <;> simp [toBlocks₂₂, hij]
    unfold IsResolvent at hR ⊢
    rw [e, ← Matrix.map_mul, hR]
    ext i j
    by_cases hij : i = j <;> simp [Matrix.one_apply, hij]
  have hF : folded (H.map (starRingEnd ℂ)) (R.map (starRingEnd ℂ)) =
      (folded H R).map (starRingEnd ℂ) := by
    ext i j
    simp [folded, toBlocks₁₁, toBlocks₁₂, toBlocks₂₁, Matrix.mul_apply, map_sum]
  rw [folded_covariant hW hRc hR' h, hF]
```

## Coupling to higher orbitals lowers the kept block

Hermiticity gives $C=B^*$ in `hC`, and `hRpos` obtains positivity of `R` as the inverse of a positive definite matrix. After the rewriting `e`, the difference has the form $BRB^*$, which is positive semidefinite. The identity `q` moves the expectation value to the vector $B^*x$; if that vector were nonzero, the value would be strictly positive.

```lean
/-- For Hermitian `H` with `D - E` positive definite, `A - F` is positive semidefinite, and its
expectation value in `x` vanishes exactly when `B* x = 0`. -/
theorem folding_lowers {H : Matrix (m ⊕ n) (m ⊕ n) ℂ} {E : ℝ} {R : Matrix n n ℂ}
    (hH : H.IsHermitian) (hD : (H.toBlocks₂₂ - (E : ℂ) • (1 : Matrix n n ℂ)).PosDef)
    (hR : IsResolvent H E R) :
    (H.toBlocks₁₁ - folded H R).PosSemidef ∧
      ∀ x : m → ℂ, star x ⬝ᵥ ((H.toBlocks₁₁ - folded H R) *ᵥ x) = 0 ↔
        H.toBlocks₁₂ᴴ *ᵥ x = 0 := by
  have hC : H.toBlocks₂₁ = H.toBlocks₁₂ᴴ := by
    ext i j
    exact (hH.apply (Sum.inr i) (Sum.inl j)).symm
  have hRpos : R.PosDef := by
    rw [← inv_eq_right_inv hR]
    exact hD.inv
  have e : H.toBlocks₁₁ - folded H R = H.toBlocks₁₂ * R * H.toBlocks₁₂ᴴ := by
    rw [folded, hC, sub_sub_cancel]
  rw [e]
  refine ⟨hRpos.posSemidef.mul_mul_conjTranspose_same _, fun x => ?_⟩
  -- the lowering is the resolvent's expectation value in `B* x`
  have q : star x ⬝ᵥ ((H.toBlocks₁₂ * R * H.toBlocks₁₂ᴴ) *ᵥ x) =
      star (H.toBlocks₁₂ᴴ *ᵥ x) ⬝ᵥ (R *ᵥ (H.toBlocks₁₂ᴴ *ᵥ x)) := by
    rw [Matrix.star_mulVec, conjTranspose_conjTranspose, ← Matrix.dotProduct_mulVec,
      Matrix.mulVec_mulVec, Matrix.mulVec_mulVec, Matrix.mul_assoc]
  rw [q]
  constructor
  · intro h0
    by_contra hx
    exact (hRpos.dotProduct_mulVec_pos hx).ne' h0
  · intro h0
    simp [h0]
```

## The theorem for a family of Bloch Hamiltonians

The points $k$ now range over any type `K`, and `g` is any map of `K` to itself; no group structure or continuity in $k$ is needed. The energy `E` is the same for all $k$. The hypotheses `hH`, `hD`, `hR`, `hU`, `hW` and `hg` are, in order, Hermiticity, positivity of $D(k)-E$, the resolvent equation, the two unitarity conditions and the symmetry relation.

```lean
/-- Let Hermitian `H(k)` obey `H(gk) = (U ⊕ W) H(k) (U ⊕ W)*` with `U`, `W` unitary, and let
`D(k) - E` be positive definite with inverse `R(k)`. Then `F(gk) = U F(k) U*`, `F(gk)` and `F(k)`
have the same characteristic polynomial, and `A(k) - F(k)` is positive semidefinite. -/
theorem folding_symmetry [DecidableEq m] {K : Type*} (g : K → K)
    (H : K → Matrix (m ⊕ n) (m ⊕ n) ℂ)
    (R : K → Matrix n n ℂ) (U : K → Matrix m m ℂ) (W : K → Matrix n n ℂ) (E : ℝ)
    (hH : ∀ k, (H k).IsHermitian)
    (hD : ∀ k, ((H k).toBlocks₂₂ - (E : ℂ) • (1 : Matrix n n ℂ)).PosDef)
    (hR : ∀ k, IsResolvent (H k) E (R k))
    (hU : ∀ k, U k ∈ unitaryGroup m ℂ) (hW : ∀ k, W k ∈ unitaryGroup n ℂ)
    (hg : ∀ k, H (g k) = blockSym (U k) (W k) * H k * (blockSym (U k) (W k))ᴴ) (k : K) :
    folded (H (g k)) (R (g k)) = U k * folded (H k) (R k) * (U k)ᴴ ∧
      (folded (H (g k)) (R (g k))).charpoly = (folded (H k) (R k)).charpoly ∧
      ((H k).toBlocks₁₁ - folded (H k) (R k)).PosSemidef := by
  have hF := folded_covariant (hW k) (hR k) (hR (g k)) (hg k)
  have h1 : (U k)ᴴ * U k = 1 := mem_unitaryGroup_iff'.mp (hU k)
  refine ⟨hF, ?_, (folding_lowers (hH k) (hD k) (hR k)).1⟩
  rw [hF, Matrix.charpoly_mul_comm, ← Matrix.mul_assoc, h1, Matrix.one_mul]
```

The first and third conclusions come from the earlier theorems. For the second, `charpoly_mul_comm` moves $U^*$ to the front, where it cancels $U$. For a non-interacting model with finitely many orbitals per cell, a downfolded band Hamiltonian at fixed $E$ thus keeps the crystal symmetry relations that respect the orbital partition.

## Inversion in an s-p chain

A chain with one $s$ and one $p$ orbital per cell provides a concrete case, in dimensionless energy units.

```lean
/-- A chain with one s and one p orbital per cell: s band `cos k`, flat p level `3`, and
s-p coupling `i sin k`. -/
def spChain (k : ℝ) : Matrix (Fin 1 ⊕ Fin 1) (Fin 1 ⊕ Fin 1) ℂ :=
  fromBlocks !![(Real.cos k : ℂ)] !![Complex.I * (Real.sin k : ℂ)]
    !![-(Complex.I * (Real.sin k : ℂ))] (diagonal fun _ => 3)
```

Under inversion the $s$ orbital is even and the $p$ orbital odd, hence $U=1$ and $W=-1$. The coupling $i\sin k$ changes sign with $k$, as required. At $E=0$ the resolvent is $1/3$, and folding by hand gives $F(k)=\cos k-\tfrac13\sin^2k$, which is even in $k$. The theorem below verifies the hypotheses for every real $k$.

```lean
/-- The s-p chain meets the hypotheses of `folding_symmetry` at `E = 0` for the inversion
`k → -k`, with `U = 1`, `W = -1` and `R = 1/3`. -/
theorem folding_symmetry_witness (k : ℝ) :
    (spChain k).IsHermitian ∧
      ((spChain k).toBlocks₂₂ - ((0 : ℝ) : ℂ) • (1 : Matrix (Fin 1) (Fin 1) ℂ)).PosDef ∧
      IsResolvent (spChain k) 0 (diagonal fun _ => 1 / 3) ∧
      (1 : Matrix (Fin 1) (Fin 1) ℂ) ∈ unitaryGroup (Fin 1) ℂ ∧
      (-1 : Matrix (Fin 1) (Fin 1) ℂ) ∈ unitaryGroup (Fin 1) ℂ ∧
      spChain (-k) = blockSym 1 (-1) * spChain k * (blockSym 1 (-1))ᴴ := by
  have e : (spChain k).toBlocks₂₂ - ((0 : ℝ) : ℂ) • (1 : Matrix (Fin 1) (Fin 1) ℂ) =
      diagonal fun _ => 3 := by
    simp [spChain]
  refine ⟨?_, ?_, ?_, one_mem _, ?_, ?_⟩
  · change (spChain k)ᴴ = spChain k
    ext (i | i) (j | j) <;> fin_cases i <;> fin_cases j <;>
      simp [spChain, -Complex.ofReal_cos, -Complex.ofReal_sin]
  · rw [e]
    refine Matrix.PosDef.diagonal fun _ => ?_
    rw [Complex.lt_def]
    norm_num
  · rw [IsResolvent, e, diagonal_mul_diagonal]
    norm_num
  · rw [mem_unitaryGroup_iff]
    simp
  · rw [conj_blocks]
    ext (i | i) (j | j) <;> fin_cases i <;> fin_cases j <;> simp [spChain]
```

## A unitary that mixes the blocks

Now drop the block-diagonal form of the symmetry and keep only its unitarity. Take two orbitals with coupling $2$.

```lean
/-- Two orbitals at energies `a` (kept) and `d` (eliminated), with coupling `2`. -/
def twoLevel (a d : ℂ) : Matrix (Fin 1 ⊕ Fin 1) (Fin 1 ⊕ Fin 1) ℂ :=
  fromBlocks !![a] !![2] !![2] !![d]
```

The operation exchanges the kept orbital with the eliminated one.

```lean
/-- The exchange of the kept and the eliminated orbital. -/
def exchange : Matrix (Fin 1 ⊕ Fin 1) (Fin 1 ⊕ Fin 1) ℂ := fromBlocks 0 1 1 0
```

It maps the model with energies $(a,d)=(1,3)$ to the one with $(3,1)$. At $E=-1$ the values of $D-E$ are $4$ and $2$, both positive. The folded Hamiltonians are

$$1-2\cdot\tfrac14\cdot2=0,\qquad 3-2\cdot\tfrac12\cdot2=1.$$

No $U$ satisfies $1=U\,0\,U^*$. Unitary equivalence of the full Hamiltonians alone therefore does not give covariance of the folded ones. In the proof, `h0` and `h1` are these two values, and substituting them into the supposed relation leaves $1=0$.

```lean
/-- Block-diagonality matters: the unitary exchange maps one two-level Hamiltonian to another,
both resolvents exist at `E = -1`, yet no matrix `U` gives `F' = U F U*`. -/
theorem mixing_breaks_covariance :
    exchange * exchangeᴴ = 1 ∧
      twoLevel 3 1 = exchange * twoLevel 1 3 * exchangeᴴ ∧
      IsResolvent (twoLevel 1 3) (-1) !![1 / 4] ∧
      IsResolvent (twoLevel 3 1) (-1) !![1 / 2] ∧
      ∀ U : Matrix (Fin 1) (Fin 1) ℂ,
        folded (twoLevel 3 1) !![1 / 2] ≠ U * folded (twoLevel 1 3) !![1 / 4] * Uᴴ := by
  refine ⟨?_, ?_, ?_, ?_, ?_⟩
  · simp [exchange, fromBlocks_conjTranspose, fromBlocks_multiply]
  · simp [exchange, twoLevel, fromBlocks_conjTranspose, fromBlocks_multiply]
  · unfold IsResolvent
    ext i j
    fin_cases i; fin_cases j
    norm_num [twoLevel, Matrix.mul_apply]
  · unfold IsResolvent
    ext i j
    fin_cases i; fin_cases j
    norm_num [twoLevel, Matrix.mul_apply]
  · intro U h
    -- the first model folds to zero, the second to one
    have h0 : folded (twoLevel 1 3) !![1 / 4] = 0 := by
      ext i j
      fin_cases i; fin_cases j
      norm_num [folded, twoLevel, Matrix.mul_apply]
    have h1 : folded (twoLevel 3 1) !![1 / 2] = 1 := by
      ext i j
      fin_cases i; fin_cases j
      norm_num [folded, twoLevel, Matrix.mul_apply]
    rw [h0, h1, Matrix.mul_zero, Matrix.zero_mul] at h
    exact one_ne_zero h

end

end LowdinFoldingSymmetry
```

```lean
#print axioms LowdinFoldingSymmetry.folded_commute
-- 'LowdinFoldingSymmetry.folded_commute' depends on axioms: [propext, Classical.choice, Quot.sound]
#print axioms LowdinFoldingSymmetry.folded_antiunitary
-- 'LowdinFoldingSymmetry.folded_antiunitary' depends on axioms: [propext, Classical.choice, Quot.sound]
#print axioms LowdinFoldingSymmetry.folding_symmetry
-- 'LowdinFoldingSymmetry.folding_symmetry' depends on axioms: [propext, Classical.choice, Quot.sound]
#print axioms LowdinFoldingSymmetry.mixing_breaks_covariance
-- 'LowdinFoldingSymmetry.mixing_breaks_covariance' depends on axioms: [propext, Classical.choice, Quot.sound]
```
